import Mathlib

/-!
# Hessian of the orbital localisation functional in a valence model of methane

Methane's four equivalent bond orbitals, in an orthonormal basis, are rotated by exp(K), whose antisymmetric K has six parameters, one per orbital pair. The functional L sums the orbitals' squared atomic populations.

The assumed hydrogen weights of the a₁ and t₂ orbitals are α² and β², with al = α > 0 and be = β > 0. A bond orbital has coefficient x on its own hydrogen and y on each other hydrogen. Carbon's population matrix has off-diagonal elements −d.

Rotating one pair by γ changes L by Am·(1 − cos 4γ). The Hessian of L has diagonal elements Dm, couplings ±tau between pairs sharing one orbital, and threefold eigenvalues lat (a₁–t₂ mixing) and ltt (t₂–t₂ mixing). A collective a₁–t₂ rotation by θ changes L by Gam·sin²2θ − 3αβ³·sin²θ.

The expressions for these quantities enter as hypotheses; the theorems check algebraic relations between them.
-/

open Real

namespace HessianOfTheOrbitalLocalisationFunctional

/-- Sixteen times the Jacobi coefficient Am = d² + 2y²(x² + y²) − (x² − y²)²/2 equals the diagonal Hessian element Dm = (5α⁴ − 14α²β² − 24αβ³ + β⁴)/4. -/
theorem hessian_diagonal_eq_sixteen_jacobi_coefficient (al be d x y Am Dm : ℝ) (hal : 0 < al) (hbe : 0 < be) (ed : d = (al ^ 2 - be ^ 2) / 4)
    (ex : x = (al + 3 * be) / 4) (ey : y = (al - be) / 4)
    (eAm : Am = d ^ 2 + 2 * y ^ 2 * (x ^ 2 + y ^ 2) - (x ^ 2 - y ^ 2) ^ 2 / 2)
    (eDm : Dm = (5 * al ^ 4 - 14 * al ^ 2 * be ^ 2 - 24 * al * be ^ 3 + be ^ 4) / 4) :
    16 * Am = Dm := by
  subst eDm eAm ey ex ed
  ring

/-- The contributions of the four hydrogen atoms to the coupling between two pairs that share an orbital add up to d(α² − 5β²)/2. -/
theorem sum_of_hydrogen_coupling_terms (al be d x y : ℝ) (hal : 0 < al) (hbe : 0 < be) (ed : d = (al ^ 2 - be ^ 2) / 4)
    (ex : x = (al + 3 * be) / 4) (ey : y = (al - be) / 4) :
    4 * y ^ 2 * (x ^ 2 - y ^ 2) + 8 * x ^ 2 * y ^ 2 + 2 * ((-2) * x * y * (x ^ 2 - y ^ 2) + 8 * x * y ^ 3) + 8 * y ^ 4 = d * (al ^ 2 - 5 * be ^ 2) / 2 := by
  subst ey ex ed
  ring

/-- The carbon term 8d² and the hydrogen term d(α² − 5β²)/2 add up to the coupling tau = (α² − β²)(5α² − 9β²)/8. -/
theorem carbon_plus_hydrogen_terms_eq_coupling (al be d tau : ℝ) (hal : 0 < al) (hbe : 0 < be) (ed : d = (al ^ 2 - be ^ 2) / 4)
    (etau : tau = (al ^ 2 - be ^ 2) * (5 * al ^ 2 - 9 * be ^ 2) / 8) :
    8 * d ^ 2 + d * (al ^ 2 - 5 * be ^ 2) / 2 = tau := by
  subst etau ed
  ring

/-- The diagonal Hessian element plus twice the coupling equals lat = (5α⁴ − 14α²β² − 12αβ³ + 5β⁴)/2, the expression for the a₁–t₂ eigenvalue. -/
theorem diagonal_plus_twice_coupling_eq_a1_t2_eigenvalue (al be Dm lat tau : ℝ) (hal : 0 < al) (hbe : 0 < be)
    (eDm : Dm = (5 * al ^ 4 - 14 * al ^ 2 * be ^ 2 - 24 * al * be ^ 3 + be ^ 4) / 4)
    (elat : lat = (5 * al ^ 4 - 14 * al ^ 2 * be ^ 2 - 12 * al * be ^ 3 + 5 * be ^ 4) / 2)
    (etau : tau = (al ^ 2 - be ^ 2) * (5 * al ^ 2 - 9 * be ^ 2) / 8) :
    Dm + 2 * tau = lat := by
  subst etau elat eDm
  ring

/-- The diagonal Hessian element minus twice the coupling equals ltt = −2β³(3α + β), the expression for the t₂–t₂ eigenvalue. -/
theorem diagonal_minus_twice_coupling_eq_t2_t2_eigenvalue (al be Dm ltt tau : ℝ) (hal : 0 < al) (hbe : 0 < be)
    (eDm : Dm = (5 * al ^ 4 - 14 * al ^ 2 * be ^ 2 - 24 * al * be ^ 3 + be ^ 4) / 4)
    (eltt : ltt = (-2) * be ^ 3 * (3 * al + be))
    (etau : tau = (al ^ 2 - be ^ 2) * (5 * al ^ 2 - 9 * be ^ 2) / 8) :
    Dm - 2 * tau = ltt := by
  subst etau eltt eDm
  ring

/-- With ρ = α/β, the scaled diagonal Hessian element 4·Dm/β⁴ equals 5ρ⁴ − 14ρ² − 24ρ + 1. -/
theorem scaled_hessian_diagonal_as_quartic_in_ratio (al be Dm : ℝ) (hal : 0 < al) (hbe : 0 < be)
    (eDm : Dm = (5 * al ^ 4 - 14 * al ^ 2 * be ^ 2 - 24 * al * be ^ 3 + be ^ 4) / 4) :
    5 * (al / be) ^ 4 - 14 * (al / be) ^ 2 - 24 * (al / be) + 1 = 4 * Dm / be ^ 4 := by
  subst eDm
  field_simp

/-- With ρ = α/β, the scaled a₁–t₂ eigenvalue 2·lat/β⁴ equals 5ρ⁴ − 14ρ² − 12ρ + 5. -/
theorem scaled_a1_t2_eigenvalue_as_quartic_in_ratio (al be lat : ℝ) (hal : 0 < al) (hbe : 0 < be)
    (elat : lat = (5 * al ^ 4 - 14 * al ^ 2 * be ^ 2 - 12 * al * be ^ 3 + 5 * be ^ 4) / 2) :
    5 * (al / be) ^ 4 - 14 * (al / be) ^ 2 - 12 * (al / be) + 5 = 2 * lat / be ^ 4 := by
  subst elat
  field_simp

/-- With Gam = 5d² − α²β²/4, the expression 8·Gam − 6αβ³ for d²L/dθ² at θ = 0 along the collective rotation equals the a₁–t₂ eigenvalue lat. -/
theorem collective_rotation_curvature_eq_a1_t2_eigenvalue (al be d Gam lat : ℝ) (hal : 0 < al) (hbe : 0 < be) (ed : d = (al ^ 2 - be ^ 2) / 4)
    (eGam : Gam = 5 * d ^ 2 - al ^ 2 * be ^ 2 / 4)
    (elat : lat = (5 * al ^ 4 - 14 * al ^ 2 * be ^ 2 - 12 * al * be ^ 3 + 5 * be ^ 4) / 2) :
    8 * Gam - 6 * al * be ^ 3 = lat := by
  subst elat eGam ed
  ring

end HessianOfTheOrbitalLocalisationFunctional
